import Mathlib

/-!
# Charge and spin response of a paramagnetic metal in the RPA

A paramagnetic metal with one parabolic band responds linearly to weak static fields. Densities are per atom. Here pp is the bubble, the non-interacting density response of one spin; uu is the contact repulsion between opposite spins (the Stoner parameter); and vv is the direct repulsion, kept at the Hartree level. All three are positive. The random phase approximation (RPA) gives the spin response χs = 2·pp/(1 − uu·pp) and the charge response χc = 2·pp/(1 + (2·vv + uu)·pp); these formulas are taken as premises. The Stoner enhancement is S = 1/(1 − uu·pp), and the screening factor is C = 1/(1 + (2·vv + uu)·pp). The paramagnet is stable for uu·pp < 1, and uu·pp = 1 is the Stoner threshold. The symbol du is a finite increase of uu, and dr is a finite increase of the inverse bubble 1/pp.
-/

open Real

namespace ChargeAndSpinResponseOfA

/-- When uu rises by du > 0 and 1/pp rises by dr > 0, the ratio of the new to the old spin response, (1/pp − uu)/(1/pp + dr − uu − du), equals 1/(1 − x) with x = (χs/2)(du − dr). Here χs is the old response, and all denominators are assumed nonzero. -/
theorem spin_response_ratio_under_finite_change (pp uu du dr : ℝ) (hpp : 0 < pp) (huu : 0 < uu) (hdu : 0 < du) (hdr : 0 < dr)
    (hne : 1 / pp + dr - uu - du ≠ 0) (hne1 : 1 - pp / (1 - uu * pp) * (du - dr) ≠ 0)
    (hne2 : 1 - uu * pp ≠ 0) :
    (1 / pp - uu) / (1 / pp + dr - uu - du) = 1 / (1 - pp / (1 - uu * pp) * (du - dr)) := by
  grind

/-- Away from the Stoner threshold and at fixed uu, the logarithmic derivative of the spin response with respect to the bubble, (pp/χs)·∂χs/∂pp, equals the Stoner enhancement S. -/
theorem spin_response_log_derivative_in_bubble_eq_stoner_enhancement (pp uu : ℝ) (hpp : 0 < pp) (huu : 0 < uu) (hne : 2 * pp / (1 - uu * pp) ≠ 0)
    (hne1 : 1 - uu * pp ≠ 0) :
    pp * deriv (fun pp ↦ 2 * pp / (1 - uu * pp)) pp / (2 * pp / (1 - uu * pp)) = 1 / (1 - uu * pp) := by
  have hder : HasDerivAt (fun pp ↦ 2 * pp / (1 - uu * pp)) _ pp :=
    ((hasDerivAt_id' _).const_mul 2).fun_div (((hasDerivAt_id' _).const_mul uu).const_sub 1) hne1
  rw [hder.deriv]
  field_simp
  ring

/-- At fixed uu and vv, the logarithmic derivative of the charge response with respect to the bubble, (pp/χc)·∂χc/∂pp, equals the screening factor C. -/
theorem charge_response_log_derivative_in_bubble_eq_screening_factor (pp uu vv : ℝ) (hpp : 0 < pp) (huu : 0 < uu) (hvv : 0 < vv) :
    pp * deriv (fun pp ↦ 2 * pp / (1 + (2 * vv + uu) * pp)) pp / (2 * pp / (1 + (2 * vv + uu) * pp)) = 1 / (1 + (2 * vv + uu) * pp) := by
  have hder : HasDerivAt (fun pp ↦ 2 * pp / (1 + (2 * vv + uu) * pp)) _ pp :=
    ((hasDerivAt_id' _).const_mul 2).fun_div (((hasDerivAt_id' _).const_mul (2 * vv + uu)).const_add 1) (by positivity)
  rw [hder.deriv]
  field_simp
  ring

/-- At the Stoner threshold uu = 1/pp, the charge response has the finite value pp/(1 + vv·pp). -/
theorem charge_response_at_stoner_threshold (pp vv : ℝ) (hpp : 0 < pp) (hvv : 0 < vv) :
    2 * pp / (1 + (2 * vv + 1 / pp) * pp) = pp / (1 + vv * pp) := by
  field_simp
  ring

end ChargeAndSpinResponseOfA
